import Mathlib

/-!
# Carrier diffusion to a dislocation in a semiconductor layer

Parallel dislocation lines run through a semiconductor layer and are the only sink for excess carriers. The carriers are generated uniformly and diffuse in the plane perpendicular to the lines, in a steady state. The area belonging to each dislocation is replaced by a circle whose rim no carriers cross, and the dislocation core absorbs perfectly.

In the theorems, a is the core radius, b the radius of the circular cell, r the distance from the dislocation axis, gen the generation rate per volume and dif the constant diffusivity. The excess carrier density at r is n(r) = gen / (2 · dif) · (b² · (log r − log a) − (r² − a²) / 2), with log the natural logarithm.
-/

open Real

namespace CarrierDiffusionToADislocationIn

/-- The radial derivative of the excess carrier density n is zero at the cell rim, r = b. -/
theorem carrier_density_gradient_zero_at_cell_rim (a b gen dif : ℝ) (ha : 0 < a) (hb : 0 < b) (hgen : 0 < gen) (hdif : 0 < dif) :
    deriv (fun r ↦ gen / (2 * dif) * (b ^ 2 * (log r - log a) - (r ^ 2 - a ^ 2) / 2)) b = 0 := by
  have hder : HasDerivAt (fun r ↦ gen / (2 * dif) * (b ^ 2 * (log r - log a) - (r ^ 2 - a ^ 2) / 2)) _ b :=
    (((((hasDerivAt_id' _).log (by positivity)).sub_const (log a)).const_mul (b ^ 2)).fun_sub ((((hasDerivAt_id' _).fun_pow 2).sub_const (a ^ 2)).div_const 2)).const_mul (gen / (2 * dif))
  rw [hder.deriv]
  field_simp
  ring

/-- The excess carrier density n is zero at the core radius, r = a. -/
theorem carrier_density_zero_at_core_radius (a b gen dif : ℝ) (ha : 0 < a) (hb : 0 < b) (hgen : 0 < gen) (hdif : 0 < dif) :
    gen / (2 * dif) * (b ^ 2 * (log a - log a) - (a ^ 2 - a ^ 2) / 2) = 0 := by
  ring

/-- For the density n, the inward diffusion current through a circle of radius r, per unit length of dislocation, equals the generation rate per unit length between r and the cell rim b. -/
theorem inward_diffusion_current_eq_generation_outside_radius (r a b gen dif : ℝ) (hr : 0 < r) (ha : 0 < a) (hb : 0 < b) (hgen : 0 < gen)
    (hdif : 0 < dif) :
    2 * π * r * dif * deriv (fun r ↦ gen / (2 * dif) * (b ^ 2 * (log r - log a) - (r ^ 2 - a ^ 2) / 2)) r = π * gen * (b ^ 2 - r ^ 2) := by
  have hder : HasDerivAt (fun r ↦ gen / (2 * dif) * (b ^ 2 * (log r - log a) - (r ^ 2 - a ^ 2) / 2)) _ r :=
    (((((hasDerivAt_id' _).log (by positivity)).sub_const (log a)).const_mul (b ^ 2)).fun_sub ((((hasDerivAt_id' _).fun_pow 2).sub_const (a ^ 2)).div_const 2)).const_mul (gen / (2 * dif))
  rw [hder.deriv]
  field_simp
  ring

end CarrierDiffusionToADislocationIn
